import Mathlib

/-!
# Size dependence of the random telegraph amplitude in a metal filament

A cylindrical metal filament of length LL, cross-section AA, uniform resistivity rr and conduction-electron density nn has the Ohmic resistance RR = rr·LL/AA. Its slices add in series. A nearby oxide trap switches between neutral and charge −zz·e, with e the elementary charge. The charged trap expels the conduction electrons from a region of length ll ≤ LL and cross-section aa < AA, which then carries no current. The uncovered positive background balances the trap's charge, so aa = zz/(nn·ll).

Charging raises the resistance by ΔR. The theorems start from the resulting telegraph amplitude S = ΔR/RR = (ll/LL)·aa/(AA − aa). The blocked fraction of the cross-section is x = aa/AA, and the linear law is S_lin = (ll/LL)·x. In the circuit theorem, ss is the amplitude S, Rser is a series resistance, and VV is the fixed voltage across filament and resistor together.
-/

open Real

namespace SizeDependenceOfTheRandomTelegraph

/-- With the cross-section written as rr·LL/RR, the telegraph amplitude equals the linear law aa·ll·RR/(rr·LL²) divided by 1 − x, where x = aa·RR/(rr·LL). -/
theorem amplitude_in_terms_of_resistance (rr LL ll aa RR : ℝ) (hrr : 0 < rr) (hLL : 0 < LL) (hll : 0 < ll) (haa : 0 < aa)
    (hRR : 0 < RR) (hne : rr * LL / RR - aa ≠ 0) (hne1 : 1 - aa * RR / (rr * LL) ≠ 0) :
    ll / LL * aa / (rr * LL / RR - aa) = aa * ll * RR / (rr * LL ^ 2) / (1 - aa * RR / (rr * LL)) := by
  field_simp

/-- The relative shortfall of the linear law, 1 − S_lin/S, equals the blocked fraction aa/AA of the cross-section. -/
theorem linear_law_shortfall_eq_blocked_fraction (LL ll AA aa : ℝ) (hLL : 0 < LL) (hll : 0 < ll) (hAA : 0 < AA) (haa : 0 < aa)
    (hne : ll / LL * aa / (AA - aa) ≠ 0) (hne1 : AA - aa ≠ 0) :
    1 - ll / LL * aa / AA / (ll / LL * aa / (AA - aa)) = aa / AA := by
  field_simp
  ring

/-- With the depleted area aa = zz/(nn·ll), the amplitude equals the expelled fraction zz/(nn·AA·LL) of the filament's conduction electrons divided by 1 − x, where x = zz/(nn·ll·AA). -/
theorem amplitude_in_terms_of_expelled_electron_fraction (LL ll AA zz nn : ℝ) (hLL : 0 < LL) (hll : 0 < ll) (hAA : 0 < AA) (hzz : 0 < zz)
    (hnn : 0 < nn) (hne : AA - zz / (nn * ll) ≠ 0) (hne1 : 1 - zz / (nn * ll * AA) ≠ 0) :
    ll / LL * (zz / (nn * ll)) / (AA - zz / (nn * ll)) = zz / (nn * AA * LL) / (1 - zz / (nn * ll * AA)) := by
  field_simp

/-- At fixed voltage across the filament and a series resistor Rser, raising the filament's resistance from RR to RR + ss·RR lowers the current by the fraction ss/(1 + Rser/RR + ss) of its initial value. -/
theorem relative_current_step_with_series_resistor (RR VV ss Rser : ℝ) (hRR : 0 < RR) (hVV : 0 < VV) (hss : 0 < ss) (hRser : 0 < Rser) :
    (VV / (RR + Rser) - VV / (RR + Rser + ss * RR)) / (VV / (RR + Rser)) = ss / (1 + Rser / RR + ss) := by
  field_simp
  ring

/-- When the resistance RR varies through the cross-section alone, with rr, LL, ll and aa fixed, the logarithmic slope (RR/S)·dS/dRR of the amplitude equals 1/(1 − x), where x = aa·RR/(rr·LL). -/
theorem logarithmic_slope_of_amplitude_against_resistance (rr LL ll aa RR : ℝ) (hrr : 0 < rr) (hLL : 0 < LL) (hll : 0 < ll) (haa : 0 < aa)
    (hRR : 0 < RR) (hne : ll / LL * aa / (rr * LL / RR - aa) ≠ 0)
    (hne1 : rr * LL / RR - aa ≠ 0) (hne2 : 1 - aa * RR / (rr * LL) ≠ 0) :
    RR * deriv (fun RR ↦ ll / LL * aa / (rr * LL / RR - aa)) RR / (ll / LL * aa / (rr * LL / RR - aa)) = 1 / (1 - aa * RR / (rr * LL)) := by
  have hder : HasDerivAt (fun RR ↦ ll / LL * aa / (rr * LL / RR - aa)) _ RR :=
    (hasDerivAt_const _ (ll / LL * aa)).fun_div (((hasDerivAt_const _ (rr * LL)).fun_div (hasDerivAt_id' _) (by positivity)).sub_const aa) hne1
  rw [hder.deriv]
  field_simp
  ring

end SizeDependenceOfTheRandomTelegraph
